import Mathlib

/-!
# Chromium fractions in a rod-fed nickel–chromium evaporation source

A well-mixed pool of molten nickel and chromium evaporates while a rod of the same two metals is melted into it. The pool holds the constant total amount n (in moles), so the total evaporation rate equals the molar feed rate f. All fractions are mole fractions of chromium: z in the rod, x0 in the pool at time zero, and xs in the pool at time t. The vapour does not return, and its chromium fraction is taken to be k times that of the pool, with constant k. For a pool first melted from the rod, so that x0 = z, yv is the chromium fraction of the vapour at time t, and ex is the molar rate at which chromium leaves in the vapour minus the rate at which the rod supplies it.
-/

open Real

namespace ChromiumFractionsInARodFed

/-- The pool fraction xs, which approaches z/k exponentially, satisfies the chromium balance: n times its time derivative equals the chromium supply f·z minus the evaporation loss f·k·xs. -/
theorem pool_fraction_satisfies_chromium_balance (t n f k x0 z xs : ℝ) (ht : 0 < t) (hn : 0 < n) (hf : 0 < f) (hk : 0 < k) (hx0 : 0 < x0)
    (hz : 0 < z) (exs : xs = z / k + (x0 - z / k) * exp ((-f) * k * t / n)) :
    n * deriv (fun t ↦ z / k + (x0 - z / k) * exp ((-f) * k * t / n)) t = f * z - f * k * xs := by
  subst exs
  have hder : HasDerivAt (fun t ↦ z / k + (x0 - z / k) * exp ((-f) * k * t / n)) _ t :=
    ((((hasDerivAt_id' _).const_mul ((-f) * k)).div_const n).exp.const_mul (x0 - z / k)).const_add (z / k)
  rw [hder.deriv]
  field_simp
  ring

/-- At time zero, the exponential expression for the pool's chromium fraction equals the starting fraction x0. -/
theorem pool_fraction_at_time_zero (n f k x0 z : ℝ) (hn : 0 < n) (hf : 0 < f) (hk : 0 < k) (hx0 : 0 < x0) (hz : 0 < z) :
    z / k + (x0 - z / k) * exp ((-f) * k * 0 / n) = x0 := by
  norm_num

/-- For a pool that starts with the rod's chromium fraction z, k times the pool fraction at time t equals the vapour fraction yv = z·(1 + (k − 1)·exp(−f·k·t/n)). -/
theorem vapour_fraction_for_pool_melted_from_rod (t n f k z yv : ℝ) (ht : 0 < t) (hn : 0 < n) (hf : 0 < f) (hk : 0 < k) (hz : 0 < z)
    (eyv : yv = z * (1 + (k - 1) * exp ((-f) * k * t / n))) :
    k * (z / k + (z - z / k) * exp ((-f) * k * t / n)) = yv := by
  subst eyv
  field_simp

/-- For a pool melted from the rod, the rate at which chromium leaves in the vapour minus the rate at which the rod supplies it is f·z·(k − 1)·exp(−f·k·t/n). -/
theorem excess_chromium_outflow_rate (t n f k z ex yv : ℝ) (ht : 0 < t) (hn : 0 < n) (hf : 0 < f) (hk : 0 < k) (hz : 0 < z)
    (eex : ex = f * z * (k - 1) * exp ((-f) * k * t / n))
    (eyv : yv = z * (1 + (k - 1) * exp ((-f) * k * t / n))) :
    f * (yv - z) = ex := by
  subst eyv eex
  ring

end ChromiumFractionsInARodFed
